import Mathlib

/-!
# Spiral hillocks and miscut on growing GaN

A GaN crystal grows by the advance of steps, either around a dislocation, where they build a spiral hillock, or across a miscut surface. The step energy per length is bb, the step height hh, the volume per formula unit vv, and dd the free energy released per formula unit that joins at a straight step. For a half-cell step, bb and hh are the energy per length and the height. A single spiral is taken to have a radial spacing of 19 critical radii, each bb·vv/(hh·dd); two equal spiral arms halve the spacing.

The radius of a round island, and later the distance from the dislocation, is rr. Straight steps move at speed v, and t is time. Far from the dislocation and up to constant offsets, the miscut surface has height s·(v·t + x), with slope s along the coordinate x, and the hillock is a cone of height p·(v·t − rr), with flank slope p.
-/

open Real

namespace SpiralHillocksAndMiscutOnGrowing

/-- For a round island, the derivative of the free energy with respect to the radius, divided by that of the number of formula units, is bb·vv/(hh·rr) − dd. -/
theorem island_free_energy_change_per_formula_unit (rr bb hh vv dd : ℝ) (hrr : 0 < rr) (hbb : 0 < bb) (hhh : 0 < hh) (hvv : 0 < vv)
    (hdd : 0 < dd) (hne : deriv (fun rr ↦ π * rr ^ 2 * hh / vv) rr ≠ 0) :
    deriv (fun rr ↦ 2 * π * rr * bb - π * rr ^ 2 * hh * dd / vv) rr / deriv (fun rr ↦ π * rr ^ 2 * hh / vv) rr = bb * vv / (hh * rr) - dd := by
  have hder1 : HasDerivAt (fun rr ↦ 2 * π * rr * bb - π * rr ^ 2 * hh * dd / vv) _ rr :=
    (((hasDerivAt_id' _).const_mul (2 * π)).mul_const bb).fun_sub ((((((hasDerivAt_id' _).fun_pow 2).const_mul π).mul_const hh).mul_const dd).div_const vv)
  have hder2 : HasDerivAt (fun rr ↦ π * rr ^ 2 * hh / vv) _ rr :=
    ((((hasDerivAt_id' _).fun_pow 2).const_mul π).mul_const hh).div_const vv
  rw [hder1.deriv, hder2.deriv]
  field_simp
  ring

/-- One spiral step of twice the height and twice the energy per length gives the same hillock slope as two half-cell steps. -/
theorem full_cell_step_with_doubled_energy_gives_same_slope (bb hh vv dd : ℝ) (hbb : 0 < bb) (hhh : 0 < hh) (hvv : 0 < vv) (hdd : 0 < dd) :
    (2 * hh) ^ 2 * dd / (19 * 2 * bb * vv) = 2 * hh ^ 2 * dd / (19 * bb * vv) := by
  ring

/-- The miscut surface rises at a rate equal to the step speed times its slope along x. -/
theorem miscut_surface_growth_rate_eq_step_speed_mul_slope (s v t x : ℝ) (hs : 0 < s) (hv : 0 < v) (ht : 0 < t) (hx : 0 < x) :
    deriv (fun t ↦ s * (v * t + x)) t = v * deriv (fun x ↦ s * (v * t + x)) x := by
  have hder1 : HasDerivAt (fun t ↦ s * (v * t + x)) _ t :=
    (((hasDerivAt_id' _).const_mul v).add_const x).const_mul s
  have hder2 : HasDerivAt (fun x ↦ s * (v * t + x)) _ x :=
    ((hasDerivAt_id' _).const_add (v * t)).const_mul s
  rw [hder1.deriv, hder2.deriv]
  ring

/-- The height of the miscut surface minus that of the hillock cone equals the slope difference s − p times v·t − rr, plus s times rr + x. -/
theorem height_difference_between_miscut_surface_and_hillock (rr s p v t x : ℝ) (hrr : 0 < rr) (hs : 0 < s) (hp : 0 < p) (hv : 0 < v) (ht : 0 < t)
    (hx : 0 < x) :
    s * (v * t + x) - p * (v * t - rr) = (s - p) * (v * t - rr) + s * (rr + x) := by
  ring

end SpiralHillocksAndMiscutOnGrowing
